import Mathlib

/-!
# Tensile stress in a film from hydrogen loss during annealing

A hydrogenated film adhering to a substrate loses hydrogen in an anneal. Each lost atom shrinks its stress-free volume equally and isotropically, so the film gains tensile stress. Film and substrate are isotropic and linearly elastic, strains are small, and the upper surface is traction-free.

p is the film's Poisson ratio, written as 2q/5 with an auxiliary positive number q. At given equal biaxial elastic strain, the energy density minimised over the normal strain contains the factor 2p(1 − 2p) + (1 − p)² + 2p².

mr is the film-to-substrate ratio of biaxial moduli, and eta that of thicknesses. Dd is twelve times the determinant of the dimensionless force and moment balances. For uniform loss, the mean film stress is (1 + mr·eta³)/Dd times its rigid-substrate value.

nn is the initial number density of releasable hydrogen atoms, tt the hold time, and ts the time constant of first-order release.
-/

open Real

namespace TensileStressInAFilmFrom

/-- For a Poisson ratio p = 2q/5 with q > 0, the factor 2p(1 − 2p) + (1 − p)² + 2p² in the minimised elastic energy density equals 1 − p². -/
theorem elastic_energy_factor_eq_one_sub_poisson_sq (q p : ℝ) (hq : 0 < q) (ep : p = 2 * q / 5) :
    2 * p * (1 - 2 * p) + (1 - p) ^ 2 + 2 * p ^ 2 = 1 - p ^ 2 := by
  subst ep
  ring

/-- For positive mr and eta, with Dd = 1 + 4·mr·eta + 6·mr·eta² + 4·mr·eta³ + mr²·eta⁴, the fraction 1 − (1 + mr·eta³)/Dd of the film stress relieved by deformation of the substrate equals (4·mr·eta + 6·mr·eta² + 3·mr·eta³ + mr²·eta⁴)/Dd. -/
theorem stress_relief_fraction_from_mean_stress_ratio (mr eta Dd : ℝ) (hmr : 0 < mr) (heta : 0 < eta)
    (eDd : Dd = 1 + 4 * mr * eta + 6 * mr * eta ^ 2 + 4 * mr * eta ^ 3 + mr ^ 2 * eta ^ 4) :
    1 - (1 + mr * eta ^ 3) / Dd = (4 * mr * eta + 6 * mr * eta ^ 2 + 3 * mr * eta ^ 3 + mr ^ 2 * eta ^ 4) / Dd := by
  subst eDd
  field_simp
  ring

/-- For positive nn, tt and ts, the number of hydrogen atoms lost per unit volume, N = nn·(1 − exp(−tt/ts)), has derivative (nn − N)/ts with respect to the hold time tt. -/
theorem hydrogen_loss_satisfies_first_order_rate_law (nn tt ts : ℝ) (hnn : 0 < nn) (htt : 0 < tt) (hts : 0 < ts) :
    deriv (fun tt ↦ nn * (1 - exp ((-tt) / ts))) tt = (nn - nn * (1 - exp ((-tt) / ts))) / ts := by
  have hder : HasDerivAt (fun tt ↦ nn * (1 - exp ((-tt) / ts))) _ tt :=
    (((hasDerivAt_id' _).fun_neg.div_const ts).exp.const_sub 1).const_mul nn
  rw [hder.deriv]
  ring

end TensileStressInAFilmFrom
